import Mathlib

/-!
# Diffusion-limited conformal plating of a cylindrical via

A cylindrical via is plated conformally: wall and floor advance at the same speed v. Metal ions reach them by diffusion alone, with a steady concentration profile that depends only on the distance z from the mouth. Df is the diffusivity, cbk the ion concentration at the mouth and W the molar volume of the deposit. The open channel has radius rad and depth hh.

The floor rises with the deposit, while the plane of the mouth receives no metal. Depth minus radius therefore keeps a constant value Hs, and a channel of radius x has depth Hs + x. The limiting speed is the growth speed at which the ion concentration at the floor reaches zero. The scaled inverse limiting speed is W·Df·cbk divided by this speed, and equals depth²/radius + depth.
-/

open Real

namespace DiffusionLimitedConformalPlatingOfA

/-- For the concentration profile cbk − v/(W·Df)·(z + (2·hh·z − z²)/rad), the diffusive flux at the floor z = hh equals v/W, the amount of metal deposited there per unit area and time. -/
theorem floor_diffusion_flux_eq_consumption (v W Df cbk rad hh : ℝ) (hv : 0 < v) (hW : 0 < W) (hDf : 0 < Df) (hcbk : 0 < cbk)
    (hrad : 0 < rad) (hhh : 0 < hh) :
    (-Df) * deriv (fun z ↦ cbk - v / (W * Df) * (z + (2 * hh * z - z ^ 2) / rad)) hh = v / W := by
  have hder : HasDerivAt (fun z ↦ cbk - v / (W * Df) * (z + (2 * hh * z - z ^ 2) / rad)) _ hh :=
    (((hasDerivAt_id' _).fun_add ((((hasDerivAt_id' _).const_mul (2 * hh)).fun_sub ((hasDerivAt_id' _).fun_pow 2)).div_const rad)).const_mul (v / (W * Df))).const_sub cbk
  rw [hder.deriv]
  field_simp
  ring

/-- For a channel of radius x and depth Hs + x, the scaled inverse limiting speed (Hs + x)²/x + Hs + x equals Hs²/x + 3·Hs + 2·x. -/
theorem scaled_inverse_limiting_speed_expansion (x Hs : ℝ) (hx : 0 < x) (hHs : 0 < Hs) :
    (Hs + x) ^ 2 / x + Hs + x = Hs ^ 2 / x + 3 * Hs + 2 * x := by
  field_simp
  ring

/-- The derivative of the scaled inverse limiting speed Hs²/x + 3·Hs + 2·x with respect to the channel radius x, at constant Hs, is 2 − Hs²/x². -/
theorem deriv_scaled_inverse_limiting_speed (x Hs : ℝ) (hx : 0 < x) (hHs : 0 < Hs) :
    deriv (fun x ↦ Hs ^ 2 / x + 3 * Hs + 2 * x) x = 2 - Hs ^ 2 / x ^ 2 := by
  have hder : HasDerivAt (fun x ↦ Hs ^ 2 / x + 3 * Hs + 2 * x) _ x :=
    (((hasDerivAt_const _ (Hs ^ 2)).fun_div (hasDerivAt_id' _) (by positivity)).add_const (3 * Hs)).fun_add ((hasDerivAt_id' _).const_mul 2)
  rw [hder.deriv]
  ring

end DiffusionLimitedConformalPlatingOfA
